import Mathlib

/-!
# Migdal–Kadanoff recursions for Potts, percolation and Ising models on hierarchical lattices

A hierarchical lattice arises by repeatedly replacing each bond with m parallel chains of b bonds; the diamond lattice has b = m = 2. Couplings are uniform and there is no field. A Potts bond has weight 1 + v·δ(σ,σ′), and q is the number of spin states or, for real q > 0, the weight per cluster. The theorems are algebraic identities for the following recursions, which are taken as given. A chain of b bonds acts as one bond with parameter q·vᵇ/((v+q)ᵇ − vᵇ). A diamond cell acts as one bond with parameter vmap = (v⁴ + 4v³ + 2qv²)/(2v+q)². At q = 1 (percolation), bonds are occupied with probability p = v/(1+v), so v = p/(1−p). For Ising spins with bond weight exp(K·s·s′), y = exp(K), and one diamond decimation sends y to (y² + 1/y²)/2.
-/

open Real

namespace MigdalKadanoffRecursionsForPottsPercolation

/-- For a chain of three Potts bonds with v, q > 0 and nonzero denominators, one plus the effective bond parameter equals (1 + (q−1)θ³)/(1 − θ³), where θ = v/(v+q). -/
theorem three_bond_chain_weight_in_terms_of_theta (v q : ℝ) (hv : 0 < v) (hq : 0 < q) (hne : (v + q) ^ 3 - v ^ 3 ≠ 0)
    (hne1 : 1 - (v / (v + q)) ^ 3 ≠ 0) :
    1 + q * v ^ 3 / ((v + q) ^ 3 - v ^ 3) = (1 + (q - 1) * (v / (v + q)) ^ 3) / (1 - (v / (v + q)) ^ 3) := by
  field_simp
  ring

/-- For v, q > 0, one plus the renormalised Potts parameter of the diamond cell equals the square of (v² + 2v + q)/(2v + q). -/
theorem diamond_potts_one_add_vmap_eq_square (v q vmap : ℝ) (hv : 0 < v) (hq : 0 < q)
    (evmap : vmap = (v ^ 4 + 4 * v ^ 3 + 2 * q * v ^ 2) / (2 * v + q) ^ 2) :
    1 + vmap = ((v ^ 2 + 2 * v + q) / (2 * v + q)) ^ 2 := by
  subst evmap
  field_simp
  ring

/-- For y > 0, the change in y under one Ising decimation of the diamond lattice factorises as (y − 1)(y³ − y² − y − 1)/(2y²). -/
theorem diamond_ising_step_difference_factorisation (y : ℝ) (hy : 0 < y) :
    (y ^ 2 + 1 / y ^ 2) / 2 - y = (y - 1) * (y ^ 3 - y ^ 2 - y - 1) / (2 * y ^ 2) := by
  field_simp
  ring

/-- For v, q > 0, the change vmap − v in the Potts parameter under one decimation of the diamond lattice factorises as v(v³ − 2qv − q²)/(2v + q)². -/
theorem diamond_potts_step_difference_factorisation (v q vmap : ℝ) (hv : 0 < v) (hq : 0 < q)
    (evmap : vmap = (v ^ 4 + 4 * v ^ 3 + 2 * q * v ^ 2) / (2 * v + q) ^ 2) :
    vmap - v = v * (v ^ 3 - 2 * q * v - q ^ 2) / (2 * v + q) ^ 2 := by
  subst evmap
  field_simp
  ring

/-- At q = 1 and v = p/(1−p), with p > 0 and nonzero denominators, the renormalised occupation probability vmap/(1 + vmap) of the diamond cell equals 2p² − p⁴. -/
theorem diamond_recursion_at_q_one_is_percolation_recursion (p : ℝ) (hp : 0 < p)
    (hne : 1 + ((p / (1 - p)) ^ 4 + 4 * (p / (1 - p)) ^ 3 + 2 * 1 * (p / (1 - p)) ^ 2) / (2 * (p / (1 - p)) + 1) ^ 2 ≠ 0)
    (hne1 : (2 * (p / (1 - p)) + 1) ^ 2 ≠ 0) (hne2 : 1 - p ≠ 0) :
    ((p / (1 - p)) ^ 4 + 4 * (p / (1 - p)) ^ 3 + 2 * 1 * (p / (1 - p)) ^ 2) / (2 * (p / (1 - p)) + 1) ^ 2 / (1 + ((p / (1 - p)) ^ 4 + 4 * (p / (1 - p)) ^ 3 + 2 * 1 * (p / (1 - p)) ^ 2) / (2 * (p / (1 - p)) + 1) ^ 2) = 2 * p ^ 2 - p ^ 4 := by
  grind

end MigdalKadanoffRecursionsForPottsPercolation
